import Mathlib

/-!
# Dividing the counting time between sample and background runs in an alpha emissivity measurement

A wafer's alpha emissivity is measured in two non-overlapping runs of fixed duration: a sample run of length Ts with gross count rate g (wafer plus background), and a background run of length Tb with count rate b. The counts are independent Poisson variables, the background rate is the same in both runs, and there is no dead time. The estimated net rate then has variance g/Ts + b/Tb. Let dd be its desired standard error, and f the fraction of the combined time Ts + Tb spent on the sample. Reaching dd takes the combined time T(f) = (g/f + b/(1 − f))/dd². Its minimum, Tmin = (√g + √b)²/dd², occurs at the optimal fraction p = √g/(√g + √b). Hence T(f)/Tmin = p²/f + (1 − p)²/(1 − f), and equal durations need T(1/2) = 2(g + b)/dd². The theorems are algebraic identities for these expressions.
-/

open Real

namespace DividingTheCountingTimeBetweenSample

/-- For positive sample fraction f ≠ 1 and positive p, the ratio of the needed to the minimum combined time, written as p²/f + (1 − p)²/(1 − f), equals 1 + (f − p)²/(f(1 − f)). -/
theorem time_ratio_eq_one_add_squared_deviation_term (f p : ℝ) (hf : 0 < f) (hp : 0 < p) (hne : 1 - f ≠ 0) (hne1 : f * (1 - f) ≠ 0) :
    p ^ 2 / f + (1 - p) ^ 2 / (1 - f) = 1 + (f - p) ^ 2 / (f * (1 - f)) := by
  field_simp
  ring

/-- For positive g, b and dd, the combined time 2(g + b)/dd² needed with equal durations, minus the minimum time (√g + √b)²/dd², equals (√g − √b)²/dd². -/
theorem excess_time_of_equal_durations (g b dd : ℝ) (hg : 0 < g) (hb : 0 < b) (hdd : 0 < dd) :
    2 * (g + b) / dd ^ 2 - (√g + √b) ^ 2 / dd ^ 2 = (√g - √b) ^ 2 / dd ^ 2 := by
  grind

end DividingTheCountingTimeBetweenSample
